import Mathlib

/-!
# Tang–Toennies damping with a curved repulsion: the exponent of the inverse repulsion

Two atoms at distance r repel with V(r) = V₀ exp[−bb(r − r0) − cc(r − r0)²], assumed to hold down to r = 0. Here r0 is a reference distance, V₀ = V(r0), −bb is the slope of ln V with respect to r at r0, and −cc is the coefficient of (r − r0)² in ln V. The case cc = 0 is the Born–Mayer repulsion assumed in Tang–Toennies damping. With v = V(r)/V(0), the damping function of the 1/rⁿ dispersion term is 1 − v Tₙ[1/v], where Tₙ truncates the Taylor series about r = 0 at degree n. The theorems rewrite the exponent of 1/v. The dimensionless variables are x = bb·r, z = bb·r0, ep = cc/bb², y = (1 − 2·ep·z)x and w = ep·x²; u stands for 1/v.
-/

open Real

namespace TangToenniesDampingWithACurved

/-- For positive r, r0, bb and cc, the exponent of the repulsion at the origin minus its exponent at r, which is ln(1/v), equals x + ep(x² − 2zx), with x = bb·r, z = bb·r0 and ep = cc/bb². -/
theorem log_inverse_repulsion_in_scaled_variables (r r0 bb cc : ℝ) (hr : 0 < r) (hr0 : 0 < r0) (hbb : 0 < bb) (hcc : 0 < cc) :
    bb * r0 - cc * r0 ^ 2 - ((-bb) * (r - r0) - cc * (r - r0) ^ 2) = bb * r + cc / bb ^ 2 * ((bb * r) ^ 2 - 2 * (bb * r0) * (bb * r)) := by
  field_simp
  ring

/-- For positive x, z and ep, the inverse normalized repulsion u = exp[x + ep(x² − 2zx)] equals exp(y + w), where y = (1 − 2·ep·z)x is linear in x and w = ep·x² is quadratic in x. -/
theorem inverse_repulsion_exponent_splits_into_linear_and_quadratic (x z ep u w y : ℝ) (hx : 0 < x) (hz : 0 < z) (hep : 0 < ep)
    (eu : u = exp (x + ep * (x ^ 2 - 2 * z * x))) (ew : w = ep * x ^ 2)
    (ey : y = (1 - 2 * ep * z) * x) :
    exp (y + w) = u := by
  subst ey ew eu
  ring

end TangToenniesDampingWithACurved
